import Mathlib

/-!
# Electron trapping in an oxide with a range of capture cross-sections

Electrons are injected through an amorphous SiO₂ gate oxide whose traps are all empty at the start. Each trap captures at most one electron and doesn't release it. p is the injected fluence (electrons per area), and x1 is the capture cross-section of a single trap.

A fixed number of traps is spread uniformly in ln s over cross-sections s from s₁ to s₂. For 1/s₂ ≪ p ≪ 1/s₁, the filled fraction is approximately A/W, the logarithmic law. Here A = ln(s₂p) + γ, with Euler's constant γ, and W = ln(s₂/s₁). When one limit of the range is raised at fixed fluence, r is the natural logarithm of the factor by which it is multiplied.
-/

open Real

namespace ElectronTrappingInAnOxideWith

/-- The filling probability 1 − exp(−x1·p) of a trap increases with fluence at a rate equal to the cross-section times the probability that the trap is empty. -/
theorem deriv_filling_probability_eq_cross_section_mul_empty_probability (x1 p : ℝ) (hx1 : 0 < x1) (hp : 0 < p) :
    deriv (fun p ↦ 1 - exp ((-x1) * p)) p = x1 * (1 - (1 - exp ((-x1) * p))) := by
  have hder : HasDerivAt (fun p ↦ 1 - exp ((-x1) * p)) _ p :=
    ((hasDerivAt_id' _).const_mul (-x1)).exp.const_sub 1
  rw [hder.deriv]
  ring

/-- When the lower limit s₁ is raised, the filled fraction given by the logarithmic law changes by its old value times r/(W − r). -/
theorem filled_fraction_change_of_raised_lower_limit (A W r : ℝ) (hA : 0 < A) (hW : 0 < W) (hr : 0 < r) (hne : W - r ≠ 0) :
    A / (W - r) - A / W = A / W * r / (W - r) := by
  field_simp
  ring

/-- When the upper limit s₂ is raised, the filled fraction given by the logarithmic law changes by the old empty fraction times r/(W + r). -/
theorem filled_fraction_change_of_raised_upper_limit (A W r : ℝ) (hA : 0 < A) (hW : 0 < W) (hr : 0 < r) :
    (A + r) / (W + r) - A / W = (1 - A / W) * r / (W + r) := by
  field_simp
  ring

end ElectronTrappingInAnOxideWith
